import Mathlib

/-!
# Growth texture of a diamond film with {100} and {111} facets

A diamond crystal grows from a nucleus at the origin, bounded by {100} and {111} facets with constant normal speeds V₁₀₀ and V₁₁₁. The growth parameter is s = √3 V₁₀₀/V₁₁₁, with 1 ≤ s ≤ 3. Coordinates run along the cube axes, in units of V₁₀₀t/s at time t, so the crystal fills |qᵢ| ≤ s, |q₁| + |q₂| + |q₃| ≤ 3.

x and y are two coordinates of a point in the crystal, and d is the amount by which x is raised and y lowered. n1, n2, n3 are the components of the unit film normal along the cube axes, in descending order. The scaled height of the crystal's top along this normal has two upper bounds, the scalar products of the normal with (s, s, 3 − 2s) and with (s, 3 − s, 0). For s ≥ 3/2 the fastest-rising direction is (s, 3 − s, 0), and arctan((3 − s)/s) is its tilt from [100] in radians.
-/

open Real

namespace GrowthTextureOfADiamondFilm

/-- Raising the coordinate x by d and lowering y by d changes the squared distance from the nucleus by 2d(x − y) + 2d². -/
theorem sq_distance_change_of_coordinate_shift (d x y : ℝ) (hd : 0 < d) (hx : 0 < x) (hy : 0 < y) :
    (x + d) ^ 2 + (y - d) ^ 2 - x ^ 2 - y ^ 2 = 2 * d * (x - y) + 2 * d ^ 2 := by
  ring

/-- The height bound from (s, s, 3 − 2s) minus the height bound from (s, 3 − s, 0) equals (2s − 3)(n2 − n3). -/
theorem difference_of_height_bounds (s n1 n2 n3 : ℝ) (hs : 0 < s) (hn1 : 0 < n1) (hn2 : 0 < n2) (hn3 : 0 < n3) :
    s * n1 + s * n2 + (3 - 2 * s) * n3 - s * n1 - (3 - s) * n2 = (2 * s - 3) * (n2 - n3) := by
  ring

/-- The derivative of the tilt angle arctan((3 − s)/s) with respect to the growth parameter s is −3/(s² + (3 − s)²). -/
theorem deriv_tilt_from_100_wrt_growth_parameter (s : ℝ) (hs : 0 < s) (hne : s ^ 2 + (3 - s) ^ 2 ≠ 0) :
    deriv (fun s ↦ arctan ((3 - s) / s)) s = (-3) / (s ^ 2 + (3 - s) ^ 2) := by
  have hder : HasDerivAt (fun s ↦ arctan ((3 - s) / s)) _ s :=
    (((hasDerivAt_id' _).const_sub 3).fun_div (hasDerivAt_id' _) (by positivity)).arctan
  rw [hder.deriv]
  field_simp
  ring

end GrowthTextureOfADiamondFilm
